import Mathlib

/-!
# Folded-beam suspension: truss position, beam slope and Young's modulus

A shuttle hangs on folded legs. In each leg, one beam runs from a fixed anchor to a rigid truss, and an equal, parallel beam runs back from the truss to the shuttle. The beams obey linear Euler–Bernoulli theory with small slopes, and their ends at the anchor and the shuttle do not turn.

l is the length of each beam and B its bending stiffness, Young's modulus times the second moment of area. X and u are the lateral displacements of shuttle and truss relative to the anchor. For a single beam whose ends do not turn, d is the lateral shift of one end relative to the other, and y is the position along the beam, measured from the unshifted end. The beam material is modelled as isotropic, with bulk modulus Ks, shear modulus Gs and Young's modulus 9·Ks·Gs/(3·Ks + Gs).
-/

open Real

namespace FoldedBeamSuspensionTrussPositionBeam

/-- For a truss that does not turn, the derivative of the bending energy of one leg with respect to the truss displacement u, at fixed shuttle displacement X, is zero at u = X/2. -/
theorem leg_energy_stationary_at_half_shuttle_displacement (l X B : ℝ) (hl : 0 < l) (hX : 0 < X) (hB : 0 < B) :
    deriv (fun u ↦ B / l ^ 3 * (3 * X ^ 2 + 12 * (u - X / 2 - l * 0 / 2) ^ 2 + l ^ 2 * 0 ^ 2)) (X / 2) = 0 := by
  have hder : HasDerivAt (fun u ↦ B / l ^ 3 * (3 * X ^ 2 + 12 * (u - X / 2 - l * 0 / 2) ^ 2 + l ^ 2 * 0 ^ 2)) _ (X / 2) :=
    (((((((hasDerivAt_id' _).sub_const (X / 2)).sub_const (l * 0 / 2)).fun_pow 2).const_mul 12).const_add (3 * X ^ 2)).add_const (l ^ 2 * 0 ^ 2)).const_mul (B / l ^ 3)
  rw [hder.deriv]
  ring

/-- A beam with the deflection d·(3(y/l)² − 2(y/l)³) has the slope 3d/(2l) at mid-length. -/
theorem guided_beam_slope_at_midlength (l d : ℝ) (hl : 0 < l) (hd : 0 < d) :
    deriv (fun y ↦ d * (3 * (y / l) ^ 2 - 2 * (y / l) ^ 3)) (l / 2) = 3 * d / (2 * l) := by
  have hder : HasDerivAt (fun y ↦ d * (3 * (y / l) ^ 2 - 2 * (y / l) ^ 3)) _ (l / 2) :=
    (((((hasDerivAt_id' _).div_const l).fun_pow 2).const_mul 3).fun_sub ((((hasDerivAt_id' _).div_const l).fun_pow 3).const_mul 2)).const_mul d
  rw [hder.deriv]
  field_simp
  ring

/-- At fixed bulk modulus, the derivative of Young's modulus with respect to the shear modulus is one third of the square of the ratio of Young's modulus to shear modulus. -/
theorem deriv_young_modulus_wrt_shear_modulus (Ks Gs : ℝ) (hKs : 0 < Ks) (hGs : 0 < Gs) :
    deriv (fun Gs ↦ 9 * Ks * Gs / (3 * Ks + Gs)) Gs = (9 * Ks * Gs / (3 * Ks + Gs) / Gs) ^ 2 / 3 := by
  have hder : HasDerivAt (fun Gs ↦ 9 * Ks * Gs / (3 * Ks + Gs)) _ Gs :=
    ((hasDerivAt_id' _).const_mul (9 * Ks)).fun_div ((hasDerivAt_id' _).const_add (3 * Ks)) (by positivity)
  rw [hder.deriv]
  field_simp
  ring

end FoldedBeamSuspensionTrussPositionBeam
